import Mathlib

/-!
# Charging of dust grains in a plasma

Identical spherical grains of radius r in a plasma collect electrons and singly charged positive ions, which approach without collisions. Each grain has the Coulomb potential of its own negative charge, with its zero far away. An electron has kinetic energy E1 far from the grain and potential energy U > 0 at its surface.

Far from the grains, both species are Maxwellian without drift, with temperatures Tₑ, Tᵢ and masses mₑ, mᵢ. The surface absorbs all arriving charge and emits no electrons. Here tt = Tₑ/Tᵢ, ss = √(mₑTᵢ/(mᵢTₑ)), and w = −eφ/(kTₑ), with surface potential φ, elementary charge e and Boltzmann constant k. With equal electron and ion collection rates and overall neutrality, the fraction of the negative charge that sits on the dust is 1 − ss(1 + tt·w)exp(w).
-/

open Real

namespace ChargingOfDustGrainsInA

/-- For an electron whose squared impact parameter is r²(1 − U/E1), the energy left for radial motion at the grain surface is zero. -/
theorem radial_energy_at_surface_eq_zero_at_critical_impact_parameter (U r E1 : ℝ) (hU : 0 < U) (hr : 0 < r) (hE1 : 0 < E1) :
    E1 - U - E1 * (r ^ 2 * (1 - U / E1)) / r ^ 2 = 0 := by
  field_simp
  ring

/-- The derivative of the dust's fraction of the negative charge with respect to w is −ss(1 + tt) at w = 0. -/
theorem deriv_dust_charge_fraction_at_zero_potential (ss tt : ℝ) (hss : 0 < ss) (htt : 0 < tt) :
    deriv (fun w ↦ 1 - ss * (1 + tt * w) * exp w) 0 = (-ss) * (1 + tt) := by
  have hder : HasDerivAt (fun w ↦ 1 - ss * (1 + tt * w) * exp w) _ 0 :=
    (((((hasDerivAt_id' _).const_mul tt).const_add 1).const_mul ss).fun_mul (hasDerivAt_id' _).exp).const_sub 1
  rw [hder.deriv]
  simp
  ring

end ChargingOfDustGrainsInA
